import Mathlib

/-!
# Sizing a logic gate in a path with fixed side loads

Three consecutive gates of a logic path have input capacitances (sizes) xa, xb, xc. The first two have logical efforts ga, gb, drive ba, bb copies of the next gate, and carry fixed side-load capacitances wa, wb. Stage delays add. In units of τ, an inverter's resistance times input capacitance, each is a constant parasitic delay plus a full effort. The second stage's full effort is gb·(bb·xc + wb)/xb, called fa: gate effort gb·bb·xc/xb plus wire effort gb·wb/xb. The first stage's efforts are analogous. kk is a factor rescaling xb. In the weighted arithmetic–geometric mean bound on the effort sum, aa and ab weight the first and second gate efforts, and bt the second wire effort. rr is r/τ, where r is a resistance between wa and the gates the first stage feeds. All quantities are positive.
-/

open Real

namespace SizingALogicGateInA

/-- The derivative of the two stages' summed full efforts with respect to xb, multiplied by xb, equals the first stage's gate effort minus the second stage's full effort. -/
theorem effort_sum_derivative_in_log_size (xa xb xc ga gb ba bb wa wb : ℝ) (hxa : 0 < xa) (hxb : 0 < xb) (hxc : 0 < xc)
    (hga : 0 < ga) (hgb : 0 < gb) (hba : 0 < ba) (hbb : 0 < bb) (hwa : 0 < wa) (hwb : 0 < wb) :
    xb * deriv (fun xb ↦ ga * (ba * xb + wa) / xa + gb * (bb * xc + wb) / xb) xb = ga * ba * xb / xa - gb * (bb * xc + wb) / xb := by
  have hder : HasDerivAt (fun xb ↦ ga * (ba * xb + wa) / xa + gb * (bb * xc + wb) / xb) _ xb :=
    (((((hasDerivAt_id' _).const_mul ba).add_const wa).const_mul ga).div_const xa).fun_add ((hasDerivAt_const _ (gb * (bb * xc + wb))).fun_div (hasDerivAt_id' _) (by positivity))
  rw [hder.deriv]
  field_simp
  ring

/-- If the first stage's gate effort and the second stage's full effort, both equal to fa, become fa·kk and fa/kk, their sum changes by fa·(kk − 1)²/kk. -/
theorem delay_cost_of_rescaling_balanced_gate (fa kk : ℝ) (hfa : 0 < fa) (hkk : 0 < kk) :
    fa * kk + fa / kk - 2 * fa = fa * (kk - 1) ^ 2 / kk := by
  field_simp
  ring

/-- For the sum of the logarithms of the two gate efforts and the second wire effort, weighted by aa, ab and bt, the derivative with respect to xb, multiplied by xb, equals aa − ab − bt. -/
theorem size_exponent_in_weighted_effort_product (xa xb xc ga gb ba bb wb aa ab bt : ℝ) (hxa : 0 < xa) (hxb : 0 < xb) (hxc : 0 < xc)
    (hga : 0 < ga) (hgb : 0 < gb) (hba : 0 < ba) (hbb : 0 < bb) (hwb : 0 < wb) (haa : 0 < aa)
    (hab : 0 < ab) (hbt : 0 < bt) :
    xb * deriv (fun xb ↦ aa * log (ga * ba * xb / xa) + ab * log (gb * bb * xc / xb) + bt * log (gb * wb / xb)) xb = aa - ab - bt := by
  have hder : HasDerivAt (fun xb ↦ aa * log (ga * ba * xb / xa) + ab * log (gb * bb * xc / xb) + bt * log (gb * wb / xb)) _ xb :=
    ((((((hasDerivAt_id' _).const_mul (ga * ba)).div_const xa).log (by positivity)).const_mul aa).fun_add ((((hasDerivAt_const _ (gb * bb * xc)).fun_div (hasDerivAt_id' _) (by positivity)).log (by positivity)).const_mul ab)).fun_add ((((hasDerivAt_const _ (gb * wb)).fun_div (hasDerivAt_id' _) (by positivity)).log (by positivity)).const_mul bt)
  rw [hder.deriv]
  field_simp
  ring

/-- If the first gate has size ga·ba·xb/fa, so that its gate effort equals the second stage's full effort fa, then its own full effort is fa·(1 + wa/(ba·xb)). -/
theorem full_effort_step_across_side_load (xb ga ba wa fa : ℝ) (hxb : 0 < xb) (hga : 0 < ga) (hba : 0 < ba) (hwa : 0 < wa)
    (hfa : 0 < fa) :
    ga * (ba * xb + wa) / (ga * ba * xb / fa) = fa * (1 + wa / (ba * xb)) := by
  field_simp

/-- With the resistive delay rr·ba·xb added to the two full efforts, the derivative of the sum with respect to xb, multiplied by xb, equals the first stage's gate effort plus rr·ba·xb minus the second stage's full effort. -/
theorem delay_derivative_in_log_size_with_wire_resistance (xa xb xc ga gb ba bb wa wb rr : ℝ) (hxa : 0 < xa) (hxb : 0 < xb) (hxc : 0 < xc)
    (hga : 0 < ga) (hgb : 0 < gb) (hba : 0 < ba) (hbb : 0 < bb) (hwa : 0 < wa) (hwb : 0 < wb)
    (hrr : 0 < rr) :
    xb * deriv (fun xb ↦ ga * (ba * xb + wa) / xa + rr * ba * xb + gb * (bb * xc + wb) / xb) xb = ga * ba * xb / xa + rr * ba * xb - gb * (bb * xc + wb) / xb := by
  have hder : HasDerivAt (fun xb ↦ ga * (ba * xb + wa) / xa + rr * ba * xb + gb * (bb * xc + wb) / xb) _ xb :=
    ((((((hasDerivAt_id' _).const_mul ba).add_const wa).const_mul ga).div_const xa).fun_add ((hasDerivAt_id' _).const_mul (rr * ba))).fun_add ((hasDerivAt_const _ (gb * (bb * xc + wb))).fun_div (hasDerivAt_id' _) (by positivity))
  rw [hder.deriv]
  field_simp
  ring

end SizingALogicGateInA
